import Mathlib

/-!
# Dark Cu plating on n-Si: two derivatives behind the potential change per decade of current

Cu(II) is reduced in the dark by conduction-band electrons at bare, planar n-type Si without surface states or holes. Donors are fully ionised, electrons obey Boltzmann statistics, and the current is proportional to their surface density. The potential divides between the space-charge layer (differential capacitance C_sc) and a Helmholtz layer (constant capacitance C_H). The activation energy falls by a constant fraction al of the rise of the band edge.

With x = C_sc/C_H and the thermal voltage V_T, the potential change per decade of current is b = V_T·ln 10·(1 + x)/(1 + al·x).

The variable u is the band bending (bulk minus surface potential) divided by V_T, positive in depletion. There the space charge is proportional to G = √(u − 1 + exp(−u)). The auxiliary function D = 2G² − (1 − exp(−u))² serves to bound dG/du, and hence x, in depletion.
-/

open Real

namespace DarkCuPlatingOnNSi

/-- For positive x and al, the factor (1 + x)/(1 + al·x) in the potential change per decade of current has the derivative (1 − al)/(1 + al·x)² with respect to the capacitance ratio x. -/
theorem deriv_reduced_tafel_slope_wrt_capacitance_ratio (x al : ℝ) (hx : 0 < x) (hal : 0 < al) :
    deriv (fun x ↦ (1 + x) / (1 + al * x)) x = (1 - al) / (1 + al * x) ^ 2 := by
  have hder : HasDerivAt (fun x ↦ (1 + x) / (1 + al * x)) _ x :=
    ((hasDerivAt_id' _).const_add 1).fun_div (((hasDerivAt_id' _).const_mul al).const_add 1) (by positivity)
  rw [hder.deriv]
  ring

/-- In depletion (u > 0), the auxiliary function D = 2(u − 1 + exp(−u)) − (1 − exp(−u))² has the derivative 2(1 − exp(−u))² with respect to the reduced band bending u. -/
theorem deriv_auxiliary_function_in_depletion (u : ℝ) (hu : 0 < u) :
    deriv (fun u ↦ 2 * (u - 1 + exp (-u)) - (1 - exp (-u)) ^ 2) u = 2 * (1 - exp (-u)) ^ 2 := by
  have hder : HasDerivAt (fun u ↦ 2 * (u - 1 + exp (-u)) - (1 - exp (-u)) ^ 2) _ u :=
    ((((hasDerivAt_id' _).sub_const 1).fun_add (hasDerivAt_id' _).fun_neg.exp).const_mul 2).fun_sub (((hasDerivAt_id' _).fun_neg.exp.const_sub 1).fun_pow 2)
  rw [hder.deriv]
  ring

end DarkCuPlatingOnNSi
